import Mathlib

/-!
# Saturated density of indium droplets on InP: steps in the nucleation and coalescence scaling law

Trimethylindium (far-field number density cg, mass-transfer coefficient kg, first-order surface decomposition constant kr) releases indium atoms at rate Fs per area on InP, modelled as an inert plane with N0s sites per area. Adatoms (diffusion coefficient Ds) nucleate immobile droplets (volume per atom Om, base radius r, number per area Nn), which merge on contact. Critical clusters have ii atoms, Cs configurations per site, capture number sgi and binding energy Eb; b = 1/(k_B·T) and Boltz = exp(Eb·b). The saturated (maximum) droplet density is taken as N_s = η·Λ^(1/m), with η constant, m = ii + 5/2, Λ = (K/Om)·(Fs/Ds)^ii and K = sgi·Cs·N0s^(1−ii)·Boltz. The length el is the unit for rescaling positions and radii. Ed and Er are the activation energies of diffusion and decomposition; in the Arrhenius theorem, Ds and kr denote the prefactors of the diffusion coefficient and decomposition constant.
-/

open Real

namespace SaturatedDensityOfIndiumDropletsOn

/-- With the alkyl density at the surface equal to c_w = kg·cg/(kg + kr), the transport flux kg·(cg − c_w) equals the decomposition rate kr·c_w. -/
theorem transport_flux_equals_decomposition_rate (kg kr cg : ℝ) (hkg : 0 < kg) (hkr : 0 < kr) (hcg : 0 < cg) :
    kg * (cg - kg * cg / (kg + kr)) = kr * kg * cg / (kg + kr) := by
  field_simp
  ring

/-- The exponent of N0s in Λ/N0s^m, which is 1 − ii from K minus m = ii + 5/2, equals −3/2 − 2·ii. -/
theorem site_density_exponent_in_scaling_law (ii : ℝ) (hii : 0 < ii) :
    1 - ii - (ii + 5 / 2) = (-3) / 2 - 2 * ii := by
  ring

/-- For critical size 1, Λ/N0s^(7/2) is the product of sgi·Cs/(Om·N0s^(3/2)), the reduced supply Fs/(Ds·N0s²) and the Boltzmann factor. -/
theorem dimensionless_lambda_critical_size_one (Fs Ds Om Cs N0s sgi Boltz : ℝ) (hFs : 0 < Fs) (hDs : 0 < Ds) (hOm : 0 < Om)
    (hCs : 0 < Cs) (hN0s : 0 < N0s) (hsgi : 0 < sgi) (hBoltz : 0 < Boltz) :
    sgi * Cs * Boltz / Om * (Fs / Ds) / (√N0s) ^ 7 = sgi * Cs / (Om * (√N0s) ^ 3) * (Fs / (Ds * N0s ^ 2)) * Boltz := by
  grind

/-- For critical size 2, Λ/N0s^(9/2) is the product of sgi·Cs/(Om·N0s^(3/2)), the square of the reduced supply Fs/(Ds·N0s²) and the Boltzmann factor. -/
theorem dimensionless_lambda_critical_size_two (Fs Ds Om Cs N0s sgi Boltz : ℝ) (hFs : 0 < Fs) (hDs : 0 < Ds) (hOm : 0 < Om)
    (hCs : 0 < Cs) (hN0s : 0 < N0s) (hsgi : 0 < sgi) (hBoltz : 0 < Boltz) :
    sgi * Cs * (1 / N0s) * Boltz / Om * (Fs / Ds) ^ 2 / (√N0s) ^ 9 = sgi * Cs / (Om * (√N0s) ^ 3) * (Fs / (Ds * N0s ^ 2)) ^ 2 * Boltz := by
  grind

/-- For critical size 3, Λ/N0s^(11/2) is the product of sgi·Cs/(Om·N0s^(3/2)), the cube of the reduced supply Fs/(Ds·N0s²) and the Boltzmann factor. -/
theorem dimensionless_lambda_critical_size_three (Fs Ds Om Cs N0s sgi Boltz : ℝ) (hFs : 0 < Fs) (hDs : 0 < Ds) (hOm : 0 < Om)
    (hCs : 0 < Cs) (hN0s : 0 < N0s) (hsgi : 0 < sgi) (hBoltz : 0 < Boltz) :
    sgi * Cs * (1 / N0s ^ 2) * Boltz / Om * (Fs / Ds) ^ 3 / (√N0s) ^ 11 = sgi * Cs / (Om * (√N0s) ^ 3) * (Fs / (Ds * N0s ^ 2)) ^ 3 * Boltz := by
  grind

/-- The pair factor Nn²/2 times the derivative of the contact area π(2r)² with respect to r equals 2·Nn times 2π·r·Nn, the gain in covered fraction per unit increase of radius at fixed droplet density. -/
theorem pair_contact_growth_eq_twice_density_times_coverage_growth (r Nn : ℝ) (hr : 0 < r) (hNn : 0 < Nn) :
    Nn ^ 2 / 2 * deriv (fun r ↦ π * (2 * r) ^ 2) r = 2 * Nn * (2 * π * r * Nn) := by
  have hder : HasDerivAt (fun r ↦ π * (2 * r) ^ 2) _ r :=
    (((hasDerivAt_id' _).const_mul 2).fun_pow 2).const_mul π
  rw [hder.deriv]
  ring

/-- With the adatom density scale n* = Fs·el²/Ds and the time scale t* = el/(Om·Fs), the coefficient Om·Ds·n*·t*/el³ of the diffusion current in the rescaled droplet growth equation equals one for every positive el. -/
theorem scaled_diffusive_growth_coefficient_eq_one (Fs Ds Om el : ℝ) (hFs : 0 < Fs) (hDs : 0 < Ds) (hOm : 0 < Om) (hel : 0 < el) :
    Om * Ds * (Fs * el ^ 2 / Ds) * (el / (Om * Fs)) / el ^ 3 = 1 := by
  field_simp

/-- Let k = kr·exp(−Er·b), D = Ds·exp(−Ed·b) and F = cg·kg·k/(kg + k), with all parameters other than b fixed. The derivative with respect to b of (Eb·b + ii·ln(F/D))/(ii + 5/2), the temperature-dependent part of ln N_s, is (Eb + ii·Ed − ii·Er·kg/(kg + k))/(ii + 5/2). -/
theorem arrhenius_slope_of_saturated_density (Ds ii kg kr cg b Eb Ed Er : ℝ) (hDs : 0 < Ds) (hii : 0 < ii) (hkg : 0 < kg)
    (hkr : 0 < kr) (hcg : 0 < cg) (hb : 0 < b) (hEb : 0 < Eb) (hEd : 0 < Ed) (hEr : 0 < Er) :
    deriv (fun b ↦ (Eb * b + ii * log (cg * kg * kr * exp ((-Er) * b) / (kg + kr * exp ((-Er) * b)) / (Ds * exp ((-Ed) * b)))) / (ii + 5 / 2)) b = (Eb + ii * Ed - ii * Er * kg / (kg + kr * exp ((-Er) * b))) / (ii + 5 / 2) := by
  have hder : HasDerivAt (fun b ↦ (Eb * b + ii * log (cg * kg * kr * exp ((-Er) * b) / (kg + kr * exp ((-Er) * b)) / (Ds * exp ((-Ed) * b)))) / (ii + 5 / 2)) _ b :=
    (((hasDerivAt_id' _).const_mul Eb).fun_add (((((((hasDerivAt_id' _).const_mul (-Er)).exp.const_mul (cg * kg * kr)).fun_div ((((hasDerivAt_id' _).const_mul (-Er)).exp.const_mul kr).const_add kg) (by positivity)).fun_div (((hasDerivAt_id' _).const_mul (-Ed)).exp.const_mul Ds) (by positivity)).log (by positivity)).const_mul ii)).div_const (ii + 5 / 2)
  rw [hder.deriv]
  field_simp
  ring

end SaturatedDensityOfIndiumDropletsOn
